import Mathlib

/-!
# Electromigration stress and resistance rise in a lined copper line

A straight copper core lies in a conducting ruthenium liner. Under pressure p, the core lattice shrinks by the relative volume p/Ks and the cavity holding it grows by p/Ms, where Ks is the bulk modulus of the core and Ms the confinement modulus. The atoms fill the cavity.

Electric current drives core atoms toward the anode, and a void of length a spans the full core section at the cathode end. The position x is measured from that end. fw is the magnitude of the electron-wind force on one atom, and oms is the atomic volume. Hydrostatic stress is positive in tension and zero at the void edge.

Ls is the length of the line; rms and rls are the resistances per length of core and liner. They conduct in parallel outside the void; along it, the intact liner carries all the current. Current passes between them at the void edge without added resistance.
-/

open Real

namespace ElectromigrationStressAndResistanceRiseIn

/-- The number of atoms in a core element, relative to its value at zero pressure, is (1 + p/Ms)/(1 − p/Ks). Its derivative with respect to p at p = 0 is 1/Ks + 1/Ms. -/
theorem deriv_relative_atom_number_at_zero_pressure (Ks Ms : ℝ) (hKs : 0 < Ks) (hMs : 0 < Ms) (hne : 1 - 0 / Ks ≠ 0) :
    deriv (fun p ↦ (1 + p / Ms) / (1 - p / Ks)) 0 = 1 / Ks + 1 / Ms := by
  have hder : HasDerivAt (fun p ↦ (1 + p / Ms) / (1 - p / Ks)) _ 0 :=
    (((hasDerivAt_id' _).div_const Ms).const_add 1).fun_div (((hasDerivAt_id' _).div_const Ks).const_sub 1) (by positivity)
  rw [hder.deriv]
  ring

/-- For the stress profile −(fw/oms)·(x − a), the electron-wind force on an atom and the atomic volume times the stress gradient add up to zero. -/
theorem linear_stress_balances_wind_force (x a fw oms : ℝ) (hx : 0 < x) (ha : 0 < a) (hfw : 0 < fw) (homs : 0 < oms) :
    fw + oms * deriv (fun x ↦ (-(fw / oms)) * (x - a)) x = 0 := by
  have hder : HasDerivAt (fun x ↦ (-(fw / oms)) * (x - a)) _ x :=
    ((hasDerivAt_id' _).sub_const a).const_mul (-(fw / oms))
  rw [hder.deriv]
  field_simp
  ring

/-- The resistance of the line with the void, relative to that of the line without it, minus one, equals the void fraction a/Ls times the ratio rls/rms of the liner's to the core's resistance per length. -/
theorem relative_resistance_rise_of_voided_line (a Ls rms rls : ℝ) (ha : 0 < a) (hLs : 0 < Ls) (hrms : 0 < rms) (hrls : 0 < rls) :
    ((Ls - a) / (1 / rms + 1 / rls) + a * rls) / (Ls / (1 / rms + 1 / rls)) - 1 = a / Ls * (rls / rms) := by
  field_simp
  ring

end ElectromigrationStressAndResistanceRiseIn
